import Mathlib

/-!
# Joule heating, voltage and thermal response of a bolometer in series with a load resistance

A bolometer is in series with a load resistance Ld at constant source voltage vsrc. The current follows the bolometer resistance instantaneously, and the load does not heat the bolometer.

In joule_power_deriv_resistance, x is the bolometer resistance. In the two theorems on temperature derivatives, x is the absolute temperature of the bolometer and rho = r0·exp(b/x) its resistance, where b is the activation energy divided by the Boltzmann constant and r0 is the constant prefactor. pj is the Joule power in the bolometer alone.

In the last theorem, the absorbed power rises by a small constant amount q at time zero, and t is the time since then. Cs is the heat capacity, Gs the effective thermal conductance (the temperature derivative of heat loss minus Joule power, at the steady state), and stepresp the temperature deviation from the steady state at time t.
-/

open Real

namespace JouleHeatingVoltageAndThermalResponse

/-- The derivative of the Joule power in the bolometer with respect to the bolometer resistance x, at fixed source voltage and load, is vsrc²·(Ld − x)/(Ld + x)³. -/
theorem joule_power_deriv_resistance (x Ld vsrc : ℝ) (hx : 0 < x) (hLd : 0 < Ld) (hvsrc : 0 < vsrc) :
    deriv (fun x ↦ vsrc ^ 2 * x / (Ld + x) ^ 2) x = vsrc ^ 2 * (Ld - x) / (Ld + x) ^ 3 := by
  have hder : HasDerivAt (fun x ↦ vsrc ^ 2 * x / (Ld + x) ^ 2) _ x :=
    ((hasDerivAt_id' _).const_mul (vsrc ^ 2)).fun_div (((hasDerivAt_id' _).const_add Ld).fun_pow 2) (by positivity)
  rw [hder.deriv]
  field_simp
  ring

/-- The derivative of the Joule power in the bolometer with respect to temperature is pj·(−b/x²)·(Ld − rho)/(Ld + rho). Here −b/x² is the relative change of the bolometer resistance per unit temperature. -/
theorem joule_power_deriv_temperature (x b r0 Ld vsrc rho pj : ℝ) (hx : 0 < x) (hb : 0 < b) (hr0 : 0 < r0) (hLd : 0 < Ld)
    (hvsrc : 0 < vsrc) (erho : rho = r0 * exp (b / x))
    (epj : pj = vsrc ^ 2 * rho / (Ld + rho) ^ 2) :
    deriv (fun x ↦ vsrc ^ 2 * (r0 * exp (b / x)) / (Ld + r0 * exp (b / x)) ^ 2) x = pj * ((-b) / x ^ 2) * (Ld - rho) / (Ld + rho) := by
  subst epj erho
  have hder : HasDerivAt (fun x ↦ vsrc ^ 2 * (r0 * exp (b / x)) / (Ld + r0 * exp (b / x)) ^ 2) _ x :=
    ((((hasDerivAt_const _ b).fun_div (hasDerivAt_id' _) (by positivity)).exp.const_mul r0).const_mul (vsrc ^ 2)).fun_div (((((hasDerivAt_const _ b).fun_div (hasDerivAt_id' _) (by positivity)).exp.const_mul r0).const_add Ld).fun_pow 2) (by positivity)
  rw [hder.deriv]
  field_simp
  ring

/-- The derivative of the voltage across the bolometer with respect to temperature is (−b/x²)·Ld/(Ld + rho) times that voltage, which is vsrc·rho/(Ld + rho). -/
theorem bolometer_voltage_deriv_temperature (x b r0 Ld vsrc rho : ℝ) (hx : 0 < x) (hb : 0 < b) (hr0 : 0 < r0) (hLd : 0 < Ld)
    (hvsrc : 0 < vsrc) (erho : rho = r0 * exp (b / x)) :
    deriv (fun x ↦ vsrc * (r0 * exp (b / x)) / (Ld + r0 * exp (b / x))) x = (-b) / x ^ 2 * (vsrc * rho / (Ld + rho)) * Ld / (Ld + rho) := by
  subst erho
  have hder : HasDerivAt (fun x ↦ vsrc * (r0 * exp (b / x)) / (Ld + r0 * exp (b / x))) _ x :=
    ((((hasDerivAt_const _ b).fun_div (hasDerivAt_id' _) (by positivity)).exp.const_mul r0).const_mul vsrc).fun_div ((((hasDerivAt_const _ b).fun_div (hasDerivAt_id' _) (by positivity)).exp.const_mul r0).const_add Ld) (by positivity)
  rw [hder.deriv]
  field_simp
  ring

/-- The temperature deviation (q/Gs)·(1 − exp(−Gs·t/Cs)) satisfies the linearised heat balance: Cs times its time derivative plus Gs times the deviation equals q. -/
theorem step_response_satisfies_linear_heat_balance (q t Cs Gs stepresp : ℝ) (hq : 0 < q) (ht : 0 < t) (hCs : 0 < Cs) (hGs : 0 < Gs)
    (estepresp : stepresp = q / Gs * (1 - exp ((-Gs) * t / Cs))) :
    Cs * deriv (fun t ↦ q / Gs * (1 - exp ((-Gs) * t / Cs))) t + Gs * stepresp = q := by
  subst estepresp
  have hder : HasDerivAt (fun t ↦ q / Gs * (1 - exp ((-Gs) * t / Cs))) _ t :=
    ((((hasDerivAt_id' _).const_mul (-Gs)).div_const Cs).exp.const_sub 1).const_mul (q / Gs)
  rw [hder.deriv]
  field_simp
  ring

end JouleHeatingVoltageAndThermalResponse
